import Mathlib

/-!
# Capacitance transients of a junction with series resistance

A reverse-biased junction on p-type 4H-SiC is modelled as a capacitance c in series with a resistance r, without leakage. Both are independent of frequency, and c is constant over a test period. A meter working at angular frequency om reports the admittance as a conductance in parallel with a capacitance. Here m is this parallel capacitance and g is the parallel conductance divided by om. The circuit gives m = c/(1 + (om·r·c)²) and g = om·r·c²/(1 + (om·r·c)²), and in reverse c = m + g²/m and r = g/(om·(g² + m²)). The junction capacitance is ca at an early time and cb at a late time after a filling pulse; b and a are the changes of m and g between two such times. The ratio g/m = om·r·c is also written z. All quantities are taken as positive.
-/

open Real

namespace CapacitanceTransientsOfAJunctionWith

/-- At fixed r and om, the derivative of the parallel capacitance with respect to the junction capacitance c is (1 − (om·r·c)²)/(1 + (om·r·c)²)². -/
theorem deriv_parallel_capacitance_wrt_junction_capacitance (c r om : ℝ) (hc : 0 < c) (hr : 0 < r) (hom : 0 < om) :
    deriv (fun c ↦ c / (1 + (om * r * c) ^ 2)) c = (1 - (om * r * c) ^ 2) / (1 + (om * r * c) ^ 2) ^ 2 := by
  have hder : HasDerivAt (fun c ↦ c / (1 + (om * r * c) ^ 2)) _ c :=
    (hasDerivAt_id' _).fun_div ((((hasDerivAt_id' _).const_mul (om * r)).fun_pow 2).const_add 1) (by positivity)
  rw [hder.deriv]
  ring

/-- At fixed r and om, the derivative of the parallel conductance divided by om with respect to the junction capacitance c is 2·om·r·c/(1 + (om·r·c)²)². -/
theorem deriv_conductance_over_omega_wrt_junction_capacitance (c r om : ℝ) (hc : 0 < c) (hr : 0 < r) (hom : 0 < om) :
    deriv (fun c ↦ om * r * c ^ 2 / (1 + (om * r * c) ^ 2)) c = 2 * om * r * c / (1 + (om * r * c) ^ 2) ^ 2 := by
  have hder : HasDerivAt (fun c ↦ om * r * c ^ 2 / (1 + (om * r * c) ^ 2)) _ c :=
    (((hasDerivAt_id' _).fun_pow 2).const_mul (om * r)).fun_div ((((hasDerivAt_id' _).const_mul (om * r)).fun_pow 2).const_add 1) (by positivity)
  rw [hder.deriv]
  ring

/-- When the junction capacitance goes from ca to cb at fixed r and om, the parallel capacitance changes by exactly (cb − ca)(1 − om²·r²·ca·cb)/((1 + (om·r·ca)²)(1 + (om·r·cb)²)). -/
theorem parallel_capacitance_change_for_finite_step (r om ca cb : ℝ) (hr : 0 < r) (hom : 0 < om) (hca : 0 < ca) (hcb : 0 < cb) :
    cb / (1 + (om * r * cb) ^ 2) - ca / (1 + (om * r * ca) ^ 2) = (cb - ca) * (1 - om ^ 2 * r ^ 2 * ca * cb) / ((1 + (om * r * ca) ^ 2) * (1 + (om * r * cb) ^ 2)) := by
  field_simp
  ring

/-- When m rises by b and g rises by a, the junction capacitance m + g²/m changes by exactly (1 − (g/m)²)·b + 2(g/m)·a + (a − (g/m)·b)²/(m + b). -/
theorem junction_capacitance_change_from_both_channels (m g a b : ℝ) (hm : 0 < m) (hg : 0 < g) (ha : 0 < a) (hb : 0 < b) :
    m + b + (g + a) ^ 2 / (m + b) - m - g ^ 2 / m = (1 - (g / m) ^ 2) * b + 2 * (g / m) * a + (a - g / m * b) ^ 2 / (m + b) := by
  field_simp
  ring

/-- At fixed g, the derivative of the junction capacitance m + g²/m with respect to the parallel capacitance m is 1 − (g/m)². -/
theorem deriv_junction_capacitance_wrt_parallel_capacitance (m g : ℝ) (hm : 0 < m) (hg : 0 < g) :
    deriv (fun m ↦ m + g ^ 2 / m) m = 1 - (g / m) ^ 2 := by
  have hder : HasDerivAt (fun m ↦ m + g ^ 2 / m) _ m :=
    (hasDerivAt_id' _).fun_add ((hasDerivAt_const _ (g ^ 2)).fun_div (hasDerivAt_id' _) (by positivity))
  rw [hder.deriv]
  ring

/-- At fixed m, the derivative of the junction capacitance m + g²/m with respect to g, the parallel conductance divided by om, is 2g/m. -/
theorem deriv_junction_capacitance_wrt_conductance_over_omega (m g : ℝ) (hm : 0 < m) (hg : 0 < g) :
    deriv (fun g ↦ m + g ^ 2 / m) g = 2 * g / m := by
  have hder : HasDerivAt (fun g ↦ m + g ^ 2 / m) _ g :=
    (((hasDerivAt_id' _).fun_pow 2).div_const m).const_add m
  rw [hder.deriv]
  ring

/-- At fixed m and om, the derivative of the logarithm of the series resistance with respect to ln g is (1 − (g/m)²)/(1 + (g/m)²). -/
theorem deriv_log_series_resistance_wrt_log_conductance_over_omega (om m g : ℝ) (hom : 0 < om) (hm : 0 < m) (hg : 0 < g) :
    g * deriv (fun g ↦ log (g / (om * (g ^ 2 + m ^ 2)))) g = (1 - (g / m) ^ 2) / (1 + (g / m) ^ 2) := by
  have hder : HasDerivAt (fun g ↦ log (g / (om * (g ^ 2 + m ^ 2)))) _ g :=
    ((hasDerivAt_id' _).fun_div ((((hasDerivAt_id' _).fun_pow 2).add_const (m ^ 2)).const_mul om) (by positivity)).log (by positivity)
  rw [hder.deriv]
  field_simp
  ring

/-- At fixed g and om, the derivative of the logarithm of the series resistance with respect to ln m is −2/(1 + (g/m)²). -/
theorem deriv_log_series_resistance_wrt_log_parallel_capacitance (om m g : ℝ) (hom : 0 < om) (hm : 0 < m) (hg : 0 < g) :
    m * deriv (fun m ↦ log (g / (om * (g ^ 2 + m ^ 2)))) m = (-2) / (1 + (g / m) ^ 2) := by
  have hder : HasDerivAt (fun m ↦ log (g / (om * (g ^ 2 + m ^ 2)))) _ m :=
    ((hasDerivAt_const _ g).fun_div ((((hasDerivAt_id' _).fun_pow 2).const_add (g ^ 2)).const_mul om) (by positivity)).log (by positivity)
  rw [hder.deriv]
  field_simp
  ring

/-- The squares of 1 − z² and 2z, the coefficients with which small changes of m and g enter the change of the junction capacitance, add up to (1 + z²)². -/
theorem sum_of_squared_channel_coefficients (z : ℝ) (hz : 0 < z) :
    (1 - z ^ 2) ^ 2 + 4 * z ^ 2 = (1 + z ^ 2) ^ 2 := by
  ring

end CapacitanceTransientsOfAJunctionWith
